import Mathlib

/-!
# Electron self-energy from coupling to a phonon mode

An electron in a normal metal has energy ω, measured from the Fermi level, and couples to phonons of energy Ω. The density of states is constant, the phonons are in equilibrium, and the coupling is taken to lowest order.

In the first theorem x = ω/(k_B T) and y = Ω/(k_B T). The Bose function is n(Ω) = 1/(exp y − 1), and the Fermi function f at energies ω ∓ Ω is 1/(exp(x ∓ y) + 1).

In the second theorem the temperature is zero, and x and y are the energies ω and Ω themselves, in a common unit. There log(y − x) − log(y + x) is the real part of the retarded self-energy due to one mode, measured from its value at ω = 0 and divided by the mode's weight in the coupling spectrum α²F.
-/

open Real

namespace ElectronSelfEnergyFromCouplingTo

/-- The golden-rule factor for emptying and filling the electron state by phonon emission and absorption equals 2n(Ω) + f(Ω + ω) + f(Ω − ω). -/
theorem golden_rule_factor_eq_two_bose_add_fermi (x y : ℝ) (hx : 0 < x) (hy : 0 < y) (hne : exp y - 1 ≠ 0) :
    (1 / (exp y - 1) + 1) * (1 - 1 / (exp (x - y) + 1)) + 1 / (exp y - 1) / (exp (x - y) + 1) + 1 / (exp y - 1) * (1 - 1 / (exp (x + y) + 1)) + (1 / (exp y - 1) + 1) / (exp (x + y) + 1) = 2 / (exp y - 1) + 1 / (exp (y + x) + 1) + 1 / (exp (y - x) + 1) := by
  simp only [Real.exp_add, Real.exp_sub, Real.exp_neg]
  field_simp
  ring

/-- At the Fermi level, the real part of the self-energy per unit mode weight has the slope −2/Ω with respect to the electron energy ω. -/
theorem real_self_energy_slope_at_fermi_level (y : ℝ) (hy : 0 < y) :
    deriv (fun x ↦ log (y - x) - log (y + x)) 0 = (-2) / y := by
  have hder : HasDerivAt (fun x ↦ log (y - x) - log (y + x)) _ 0 :=
    (((hasDerivAt_id' _).const_sub y).log (by positivity)).fun_sub (((hasDerivAt_id' _).const_add y).log (by positivity))
  rw [hder.deriv]
  ring

end ElectronSelfEnergyFromCouplingTo
